import Mathlib

/-!
# Steady flux of a gas-phase intermediate to a reactive wafer

A dilute reactive intermediate diffuses in a gas at rest above a planar wafer, in steady state. It is generated uniformly at rate Gs per volume, is destroyed in the gas with first-order rate constant ks, and has diffusivity Ds. The wafer consumes it at a rate per area equal to the surface reaction velocity hs times the density at the surface. These four constants are positive. Ls = √(Ds/ks) is the reaction-layer thickness, vs = Ds/Ls the gas-side transport velocity, Das = hs·Ls/Ds the Damköhler number, and etas = Das/(1 + Das) the collection factor. The theorems take as given the bounded solution of this problem: the number density nprof = (Gs/ks)(1 − etas·exp(−z/Ls)) at height z above the wafer, and the flux Js = hs(Gs/ks)/(1 + hs·Ls/Ds) consumed by the wafer.
-/

open Real

namespace SteadyFluxOfAGasPhase

/-- The gas-side transport velocity Ds/Ls equals the gas-phase loss constant times the reaction-layer thickness, ks·Ls. -/
theorem transport_velocity_eq_loss_constant_mul_thickness (ks Ds Ls vs : ℝ) (hks : 0 < ks) (hDs : 0 < Ds) (eLs : Ls = √(Ds / ks))
    (evs : vs = Ds / Ls) :
    vs = ks * Ls := by
  subst evs eLs
  grind

/-- For the given density profile, the excess of generation over gas-phase loss at height z > 0 is Gs·etas·exp(−z/Ls). -/
theorem net_generation_decays_exponentially_with_height (z Gs ks Ds hs Ls Das etas nprof : ℝ) (hz : 0 < z) (hGs : 0 < Gs) (hks : 0 < ks)
    (hDs : 0 < Ds) (hhs : 0 < hs) (eLs : Ls = √(Ds / ks)) (eDas : Das = hs * Ls / Ds)
    (eetas : etas = Das / (1 + Das))
    (enprof : nprof = Gs / ks * (1 - etas * exp ((-z) / Ls))) :
    Gs - ks * nprof = Gs * etas * exp ((-z) / Ls) := by
  subst enprof eetas eDas eLs
  field_simp
  ring

/-- The reciprocal of the flux to the wafer is the sum of the reciprocals of the slow-surface flux hs·Gs/ks and the perfect-sink flux Gs·Ls. -/
theorem reciprocal_flux_eq_sum_of_reciprocal_limiting_fluxes (Gs ks Ds hs Ls Js : ℝ) (hGs : 0 < Gs) (hks : 0 < ks) (hDs : 0 < Ds) (hhs : 0 < hs)
    (eLs : Ls = √(Ds / ks)) (eJs : Js = hs * (Gs / ks) / (1 + hs * Ls / Ds)) :
    1 / Js = 1 / (hs * Gs / ks) + 1 / (Gs * Ls) := by
  subst eJs eLs
  grind

/-- With ks, Ds and hs held fixed, the logarithmic sensitivity of the flux to the generation rate, (Gs/Js)·∂Js/∂Gs, equals 1. -/
theorem flux_log_sensitivity_to_generation_eq_one (Gs ks Ds hs Ls Js : ℝ) (hGs : 0 < Gs) (hks : 0 < ks) (hDs : 0 < Ds) (hhs : 0 < hs)
    (eLs : Ls = √(Ds / ks)) (eJs : Js = hs * (Gs / ks) / (1 + hs * Ls / Ds)) :
    Gs * deriv (fun Gs ↦ hs * (Gs / ks) / (1 + hs * √(Ds / ks) / Ds)) Gs / Js = 1 := by
  subst eJs eLs
  have hder : HasDerivAt (fun Gs ↦ hs * (Gs / ks) / (1 + hs * √(Ds / ks) / Ds)) _ Gs :=
    (((hasDerivAt_id' _).div_const ks).const_mul hs).div_const (1 + hs * √(Ds / ks) / Ds)
  rw [hder.deriv]
  field_simp

/-- With Gs, ks and Ds held fixed, the logarithmic sensitivity of the flux to the surface reaction velocity, (hs/Js)·∂Js/∂hs, equals 1 − etas. -/
theorem flux_log_sensitivity_to_surface_velocity_eq_one_sub_collection_factor (Gs ks Ds hs Ls Js Das etas : ℝ) (hGs : 0 < Gs) (hks : 0 < ks) (hDs : 0 < Ds)
    (hhs : 0 < hs) (eLs : Ls = √(Ds / ks)) (eJs : Js = hs * (Gs / ks) / (1 + hs * Ls / Ds))
    (eDas : Das = hs * Ls / Ds) (eetas : etas = Das / (1 + Das)) :
    hs * deriv (fun hs ↦ hs * (Gs / ks) / (1 + hs * √(Ds / ks) / Ds)) hs / Js = 1 - etas := by
  subst eetas eDas eJs eLs
  have hder : HasDerivAt (fun hs ↦ hs * (Gs / ks) / (1 + hs * √(Ds / ks) / Ds)) _ hs :=
    ((hasDerivAt_id' _).mul_const (Gs / ks)).fun_div ((((hasDerivAt_id' _).mul_const (√(Ds / ks))).div_const Ds).const_add 1) (by positivity)
  rw [hder.deriv]
  field_simp

end SteadyFluxOfAGasPhase
